import Mathlib

/-!
# Pairing of Li⁺ donors with Ga⁻ acceptors in germanium: capture current and decay of the donor density

In germanium, dilute Li⁺ donors drift and diffuse in the Coulomb field of fixed Ga⁻ acceptors and are captured irreversibly at the contact distance a. The current around one acceptor is taken as steady. Here r is the distance from the acceptor, D the donor diffusion coefficient, and rho = q²/(4πεkT) the Coulomb length (q elementary charge, ε permittivity, kT thermal energy). prof is the donor density at r divided by its value far away. With the Einstein relation, the inward current per unit distant density is 4πr²D(d prof/dr + rho·prof/r²).

For the decay, t is time, kap the capture rate coefficient, P the initial donor density, and M the total acceptor density minus P. nsol is the mean density of unpaired donors, so M + nsol is that of unpaired acceptors. Each unpaired acceptor captures at the rate kap·nsol.
-/

open Real

namespace PairingOfLiDonorsWithGa

/-- The integrating factor exp(−rho/r) has the derivative rho·exp(−rho/r)/r² with respect to r. -/
theorem deriv_coulomb_integrating_factor (r rho : ℝ) (hr : 0 < r) (hrho : 0 < rho) :
    deriv (fun r ↦ exp ((-rho) / r)) r = rho * exp ((-rho) / r) / r ^ 2 := by
  have hder : HasDerivAt (fun r ↦ exp ((-rho) / r)) _ r :=
    ((hasDerivAt_const _ (-rho)).fun_div (hasDerivAt_id' _) (by positivity)).exp
  rw [hder.deriv]
  ring

/-- For the profile prof = (1 − exp(rho/r − rho/a))/(1 − exp(−rho/a)), the inward diffusion and drift current through a sphere of radius r, per unit distant donor density, equals 4πD·rho/(1 − exp(−rho/a)), independent of r. -/
theorem density_profile_carries_constant_inward_current (r a rho D prof : ℝ) (hr : 0 < r) (ha : 0 < a) (hrho : 0 < rho) (hD : 0 < D)
    (hne : 1 - exp ((-rho) / a) ≠ 0)
    (eprof : prof = (1 - exp (rho / r - rho / a)) / (1 - exp ((-rho) / a))) :
    4 * π * r ^ 2 * D * (deriv (fun r ↦ (1 - exp (rho / r - rho / a)) / (1 - exp ((-rho) / a))) r + rho * prof / r ^ 2) = 4 * π * D * rho / (1 - exp ((-rho) / a)) := by
  subst eprof
  have hder : HasDerivAt (fun r ↦ (1 - exp (rho / r - rho / a)) / (1 - exp ((-rho) / a))) _ r :=
    ((((hasDerivAt_const _ rho).fun_div (hasDerivAt_id' _) (by positivity)).sub_const (rho / a)).exp.const_sub 1).div_const (1 - exp ((-rho) / a))
  rw [hder.deriv]
  field_simp
  ring

/-- For t > 0, the density nsol = M·P·exp(−kap·M·t)/(M + P − P·exp(−kap·M·t)) satisfies the pairing rate equation d nsol/dt = −kap·nsol·(M + nsol). -/
theorem unpaired_donor_density_satisfies_rate_equation (t kap M P nsol : ℝ) (ht : 0 < t) (hkap : 0 < kap) (hM : 0 < M) (hP : 0 < P)
    (hne : M + P - P * exp ((-kap) * M * t) ≠ 0)
    (ensol : nsol = M * P * exp ((-kap) * M * t) / (M + P - P * exp ((-kap) * M * t))) :
    deriv (fun t ↦ M * P * exp ((-kap) * M * t) / (M + P - P * exp ((-kap) * M * t))) t = (-kap) * nsol * (M + nsol) := by
  subst ensol
  have hder : HasDerivAt (fun t ↦ M * P * exp ((-kap) * M * t) / (M + P - P * exp ((-kap) * M * t))) _ t :=
    (((hasDerivAt_id' _).const_mul ((-kap) * M)).exp.const_mul (M * P)).fun_div ((((hasDerivAt_id' _).const_mul ((-kap) * M)).exp.const_mul P).const_sub (M + P)) hne
  rw [hder.deriv]
  grind

end PairingOfLiDonorsWithGa
